import Mathlib

/-!
# Cycle lag and steady etch per cycle for first-order half-cycles

A silicon surface, divided into equal patches, is etched in cycles. Chlorination modifies the fraction 1 − exp(−X) of the bare patches, then Ar ions remove the fraction 1 − exp(−Y) of the modified ones. Each removed patch takes a silicon thickness h with it and exposes a bare patch. Both steps are first order and the same in every cycle, and no patch is modified at the start.

X and Y are the rate coefficient times the exposure time of the chlorination and of the ion step, respectively. The product r = exp(−X)·exp(−Y) is the factor by which the deviation from the steady state shrinks per cycle. The apparent cycle lag r/(1 − r) is the cycle number at which the straight line approached by the etch depth crosses zero depth. The steady etch per cycle is the limit reached after many cycles, here divided by h.
-/

open Real

namespace CycleLagAndSteadyEtchPer

/-- The apparent cycle lag r/(1 − r), with r = exp(−X)·exp(−Y), equals 1/(exp(X + Y) − 1). It depends on the two exposures through their sum alone. -/
theorem cycle_lag_eq_inv_exp_total_exposure_sub_one (X Y : ℝ) (hX : 0 < X) (hY : 0 < Y) (hne : 1 - exp (-X) * exp (-Y) ≠ 0)
    (hne1 : exp (X + Y) - 1 ≠ 0) :
    exp (-X) * exp (-Y) / (1 - exp (-X) * exp (-Y)) = 1 / (exp (X + Y) - 1) := by
  simp only [Real.exp_add, Real.exp_sub, Real.exp_neg]
  field_simp

/-- The steady etch per cycle in units of h, written with the product of the two converted fractions in the numerator, equals the form with that product multiplied out. -/
theorem steady_etch_per_cycle_expanded (X Y : ℝ) (hX : 0 < X) (hY : 0 < Y) (hne : 1 - exp ((-X) - Y) ≠ 0) :
    (1 - exp (-X)) * (1 - exp (-Y)) / (1 - exp ((-X) - Y)) = (1 + exp ((-X) - Y) - exp (-X) - exp (-Y)) / (1 - exp ((-X) - Y)) := by
  simp only [Real.exp_add, Real.exp_sub, Real.exp_neg]
  field_simp
  ring

end CycleLagAndSteadyEtchPer
